import Mathlib

/-!
# Thermal enhancement of Fowler–Nordheim injection

Electrons tunnel from a degenerate emitter into an oxide under a uniform field of magnitude f. The barrier height P is measured from the emitter Fermi level, and image forces and flow back from the collector are omitted. M is the electron mass in the oxide along the tunnelling direction, mt the mass parallel to the interface in both emitter and oxide, el the elementary charge and hb the reduced Planck constant.

The WKB transmission, with prefactor one, has its exponent linearised in the normal energy about the Fermi level. The coefficient of that energy is c = 2√(2·M·P)/(el·hb·f). The emitter band is taken to extend to −∞. With P, M and f independent of temperature, the ratio of the current density at emitter temperature T to that at zero temperature is x/sin x for 0 < x < π, where x = π·c·k·T and k is the Boltzmann constant.
-/

open Real

namespace ThermalEnhancementOfFowlerNordheimInjection

/-- The prefactor el·mt/(2π²·hb³·c²) of the zero-temperature current density, with c written out, equals the Fowler–Nordheim prefactor el³·mt·f²/(16π²·hb·M·P). -/
theorem cold_current_prefactor_eq_fowler_nordheim (P M hb f el mt : ℝ) (hP : 0 < P) (hM : 0 < M) (hhb : 0 < hb) (hf : 0 < f) (hel : 0 < el)
    (hmt : 0 < mt) :
    el * mt / (2 * π ^ 2 * hb ^ 3 * (2 * √(2 * M * P) / (el * hb * f)) ^ 2) = el ^ 3 * mt * f ^ 2 / (16 * π ^ 2 * hb * M * P) := by
  field_simp
  rw [Real.sq_sqrt (by positivity)]
  ring

/-- The derivative of the enhancement ratio x/sin x with respect to x is (sin x − x cos x)/sin² x, for positive x where sin x is not zero. -/
theorem deriv_thermal_enhancement_ratio (x : ℝ) (hx : 0 < x) (hne : sin x ≠ 0) (hne1 : (sin x) ^ 2 ≠ 0) :
    deriv (fun x ↦ x / sin x) x = (sin x - x * cos x) / (sin x) ^ 2 := by
  have hder : HasDerivAt (fun x ↦ x / sin x) _ x :=
    (hasDerivAt_id' _).fun_div (hasDerivAt_id' _).sin hne
  rw [hder.deriv]
  ring

/-- The numerator sin x − x cos x in the derivative of the enhancement ratio has itself the derivative x sin x with respect to x, for positive x. -/
theorem deriv_enhancement_slope_numerator (x : ℝ) (hx : 0 < x) :
    deriv (fun x ↦ sin x - x * cos x) x = x * sin x := by
  have hder : HasDerivAt (fun x ↦ sin x - x * cos x) _ x :=
    (hasDerivAt_id' _).sin.fun_sub ((hasDerivAt_id' _).fun_mul (hasDerivAt_id' _).cos)
  rw [hder.deriv]
  ring

end ThermalEnhancementOfFowlerNordheimInjection
